import Mathlib

/-!
# Alternating gas and surface solvers with uniform and nonuniform errors

A dilute precursor diffuses steadily, without gas-phase reaction, through a stagnant film 0 < z < d (constant diffusivity Ds, concentration cb at z = d) and reacts at z = 0 with first-order rate constant kk. Q = kk·d/Ds is the Damköhler number. Surface and gas solvers alternate: from the previous surface concentration cn they compute a new one (cb − Q·cn if uniform), which is mixed in with weight ww. A surface error er·cos(q·x), with lateral position x and wavenumber q, produces the gas-phase error u = −kk·er·sinh(q(d − z))·cos(q·x)/(Ds·q·cosh(q·d)). With s = q·d and gs = tanh(s)/s, each step multiplies this error component by 1 − ww(1 + Q·gs). Evaluated at the largest retained s, rhos is the smallest attainable worst-case magnitude of this factor, and wsym is the weight attaining it.
-/

open Real

namespace AlternatingGasAndSurfaceSolversWith

/-- The uniform surface concentration cb/(1 + Q) is left unchanged by a relaxed step with any positive weight ww. -/
theorem uniform_iteration_fixed_point (Q ww cb : ℝ) (hQ : 0 < Q) (hww : 0 < ww) (hcb : 0 < cb) :
    (1 - ww) * (cb / (1 + Q)) + ww * (cb - Q * (cb / (1 + Q))) = cb / (1 + Q) := by
  field_simp
  ring

/-- For a uniform concentration, the derivative of the relaxed update with respect to the previous surface concentration cn is 1 − ww(1 + Q). -/
theorem uniform_error_factor (Q ww cb cn : ℝ) (hQ : 0 < Q) (hww : 0 < ww) (hcb : 0 < cb) (hcn : 0 < cn) :
    deriv (fun cn ↦ (1 - ww) * cn + ww * (cb - Q * cn)) cn = 1 - ww * (1 + Q) := by
  have hder : HasDerivAt (fun cn ↦ (1 - ww) * cn + ww * (cb - Q * cn)) _ cn :=
    ((hasDerivAt_id' _).const_mul (1 - ww)).fun_add ((((hasDerivAt_id' _).const_mul Q).const_sub cb).const_mul ww)
  rw [hder.deriv]
  ring

/-- The gas-phase error u is zero at the top of the film, z = d. -/
theorem gas_error_vanishes_at_film_top (x q d Ds kk er : ℝ) (hx : 0 < x) (hq : 0 < q) (hd : 0 < d) (hDs : 0 < Ds) (hkk : 0 < kk)
    (her : 0 < er) :
    (-kk) * er * sinh (q * (d - d)) * cos (q * x) / (Ds * q * cosh (q * d)) = 0 := by
  norm_num

/-- At the surface z = 0, Ds·∂u/∂z equals the error in the reaction flux, kk·er·cos(q·x). -/
theorem gas_error_satisfies_surface_flux_condition (x q d Ds kk er : ℝ) (hx : 0 < x) (hq : 0 < q) (hd : 0 < d) (hDs : 0 < Ds) (hkk : 0 < kk)
    (her : 0 < er) :
    Ds * deriv (fun z ↦ (-kk) * er * sinh (q * (d - z)) * cos (q * x) / (Ds * q * cosh (q * d))) 0 = kk * er * cos (q * x) := by
  have hder : HasDerivAt (fun z ↦ (-kk) * er * sinh (q * (d - z)) * cos (q * x) / (Ds * q * cosh (q * d))) _ 0 :=
    (((((hasDerivAt_id' _).const_sub d).const_mul q).sinh.const_mul ((-kk) * er)).mul_const (cos (q * x))).div_const (Ds * q * cosh (q * d))
  rw [hder.deriv]
  field_simp
  ring

/-- At z = 0, the gas-phase error u equals the surface error er·cos(q·x) multiplied by −(kk·d/Ds)·tanh(q·d)/(q·d). -/
theorem gas_error_at_surface (x q d Ds kk er : ℝ) (hx : 0 < x) (hq : 0 < q) (hd : 0 < d) (hDs : 0 < Ds) (hkk : 0 < kk)
    (her : 0 < er) :
    (-kk) * er * sinh (q * (d - 0)) * cos (q * x) / (Ds * q * cosh (q * d)) = (-(kk * d / Ds)) * (tanh (q * d) / (q * d)) * er * cos (q * x) := by
  simp only [Real.sinh_eq, Real.cosh_eq, Real.tanh_eq_sinh_div_cosh]
  field_simp
  ring

/-- With rhos = Q(1 − gs)/(2 + Q(1 + gs)) and the weight wsym = (1 + rhos)/(1 + Q), the factor 1 − wsym(1 + Q) of the uniform error component equals −rhos. -/
theorem uniform_error_factor_at_shifted_weight (s Q gs rhos wsym : ℝ) (hs : 0 < s) (hQ : 0 < Q) (egs : gs = tanh s / s)
    (erhos : rhos = Q * (1 - gs) / (2 + Q * (1 + gs))) (ewsym : wsym = (1 + rhos) / (1 + Q)) :
    1 - wsym * (1 + Q) = -rhos := by
  subst ewsym erhos egs
  field_simp
  ring

/-- At the weight 1/(1 + Q), the factor of an error component with s > 0 equals Q(1 − gs)/(1 + Q). -/
theorem nonuniform_error_factor_at_uniform_optimum (s Q gs : ℝ) (hs : 0 < s) (hQ : 0 < Q) (egs : gs = tanh s / s) :
    1 - (1 + Q * gs) / (1 + Q) = Q * (1 - gs) / (1 + Q) := by
  subst egs
  field_simp
  ring

end AlternatingGasAndSurfaceSolversWith
